import Mathlib

/-!
# Nitride-to-oxide selectivity of a fluorine-atom etch

Fluorine atoms of density ns etch silicon nitride (index 1) and silicon dioxide (index 2) at temperature Ts. The assumed F-etch rates are as1·ns·√Ts·exp(−Es1/(ks·Ts)) and as2·ns·√Ts·exp(−Es2/(ks·Ts)), with Boltzmann's constant ks, constant positive prefactors as1, as2 and barriers Es1, Es2. Selectivity is the nitride rate divided by the oxide rate. In the theorem differentiating with respect to ns, as1 and as2 instead denote the whole F-etch rates per unit density at fixed temperature.

An optional added oxide loss rate rs is independent of ns and Ts; β denotes rs divided by the oxide's F-etch rate.

In a slit of depth Ls and width w, steady diffusion with wall consumption gives the density cosh(u·(1−xs/Ls))/cosh(u), relative to the mouth, at depth xs. Here u = (Ls/w)·√(γ̄/(2c)), where γ̄ is the mean wall reaction probability and the diffusion coefficient is c·w times the mean atomic speed.
-/

open Real

namespace NitrideToOxideSelectivityOfA

/-- At fixed F density, the logarithm of the nitride etch rate has the temperature derivative (Es1 + ks·Ts/2)/(ks·Ts²). -/
theorem deriv_log_nitride_rate_wrt_temperature (ks Ts ns as1 Es1 : ℝ) (hks : 0 < ks) (hTs : 0 < Ts) (hns : 0 < ns) (has1 : 0 < as1)
    (hEs1 : 0 < Es1) :
    deriv (fun Ts ↦ log (as1 * ns * √Ts * exp ((-Es1) / (ks * Ts)))) Ts = (Es1 + ks * Ts / 2) / (ks * Ts ^ 2) := by
  have hder : HasDerivAt (fun Ts ↦ log (as1 * ns * √Ts * exp ((-Es1) / (ks * Ts)))) _ Ts :=
    ((((hasDerivAt_id' _).sqrt (by positivity)).const_mul (as1 * ns)).fun_mul ((hasDerivAt_const _ (-Es1)).fun_div ((hasDerivAt_id' _).const_mul ks) (by positivity)).exp).log (by positivity)
  rw [hder.deriv]
  field_simp
  rw [Real.sq_sqrt (by positivity)]
  ring

/-- Without added oxide loss, the logarithm of the selectivity has the temperature derivative −(Es2 − Es1)/(ks·Ts²). -/
theorem deriv_log_selectivity_wrt_temperature (ks Ts ns as1 as2 Es1 Es2 : ℝ) (hks : 0 < ks) (hTs : 0 < Ts) (hns : 0 < ns)
    (has1 : 0 < as1) (has2 : 0 < as2) (hEs1 : 0 < Es1) (hEs2 : 0 < Es2) :
    deriv (fun Ts ↦ log (as1 * ns * √Ts * exp ((-Es1) / (ks * Ts)) / (as2 * ns * √Ts * exp ((-Es2) / (ks * Ts))))) Ts = (-(Es2 - Es1)) / (ks * Ts ^ 2) := by
  have hder : HasDerivAt (fun Ts ↦ log (as1 * ns * √Ts * exp ((-Es1) / (ks * Ts)) / (as2 * ns * √Ts * exp ((-Es2) / (ks * Ts))))) _ Ts :=
    (((((hasDerivAt_id' _).sqrt (by positivity)).const_mul (as1 * ns)).fun_mul ((hasDerivAt_const _ (-Es1)).fun_div ((hasDerivAt_id' _).const_mul ks) (by positivity)).exp).fun_div ((((hasDerivAt_id' _).sqrt (by positivity)).const_mul (as2 * ns)).fun_mul ((hasDerivAt_const _ (-Es2)).fun_div ((hasDerivAt_id' _).const_mul ks) (by positivity)).exp) (by positivity)).log (by positivity)
  rw [hder.deriv]
  field_simp
  ring

/-- The relative F density profile cosh(u·(1 − xs/Ls))/cosh(u) has zero derivative with respect to the depth xs at the bottom of the slit, xs = Ls. -/
theorem slit_density_gradient_vanishes_at_bottom (Ls u : ℝ) (hLs : 0 < Ls) (hu : 0 < u) :
    deriv (fun xs ↦ cosh (u * (1 - xs / Ls)) / cosh u) Ls = 0 := by
  have hder : HasDerivAt (fun xs ↦ cosh (u * (1 - xs / Ls)) / cosh u) _ Ls :=
    ((((hasDerivAt_id' _).div_const Ls).const_sub 1).const_mul u).cosh.div_const (cosh u)
  rw [hder.deriv]
  simp only [Real.sinh_eq, Real.cosh_eq, Real.tanh_eq_sinh_div_cosh]
  field_simp
  ring

/-- With the added oxide loss and at fixed temperature, ns times the derivative of the logarithm of the selectivity with respect to ns equals β/(1 + β). Here the F-etch rates are written as1·ns and as2·ns, so β = rs/(as2·ns). -/
theorem deriv_log_selectivity_with_added_loss_wrt_density (ns as1 as2 rs : ℝ) (hns : 0 < ns) (has1 : 0 < as1) (has2 : 0 < as2) (hrs : 0 < rs) :
    ns * deriv (fun ns ↦ log (as1 * ns / (as2 * ns + rs))) ns = rs / (as2 * ns) / (1 + rs / (as2 * ns)) := by
  have hder : HasDerivAt (fun ns ↦ log (as1 * ns / (as2 * ns + rs))) _ ns :=
    (((hasDerivAt_id' _).const_mul as1).fun_div (((hasDerivAt_id' _).const_mul as2).add_const rs) (by positivity)).log (by positivity)
  rw [hder.deriv]
  field_simp
  ring

/-- With the added oxide loss and at fixed F density, the logarithm of the selectivity has the temperature derivative [β·(Es1 + ks·Ts/2) − (Es2 − Es1)]/[(1 + β)·ks·Ts²]. -/
theorem deriv_log_selectivity_with_added_loss_wrt_temperature (ks Ts ns as1 as2 Es1 Es2 rs : ℝ) (hks : 0 < ks) (hTs : 0 < Ts) (hns : 0 < ns)
    (has1 : 0 < as1) (has2 : 0 < as2) (hEs1 : 0 < Es1) (hEs2 : 0 < Es2) (hrs : 0 < rs) :
    deriv (fun Ts ↦ log (as1 * ns * √Ts * exp ((-Es1) / (ks * Ts)) / (as2 * ns * √Ts * exp ((-Es2) / (ks * Ts)) + rs))) Ts = (rs / (as2 * ns * √Ts * exp ((-Es2) / (ks * Ts))) * (Es1 + ks * Ts / 2) - (Es2 - Es1)) / ((1 + rs / (as2 * ns * √Ts * exp ((-Es2) / (ks * Ts)))) * ks * Ts ^ 2) := by
  have hder : HasDerivAt (fun Ts ↦ log (as1 * ns * √Ts * exp ((-Es1) / (ks * Ts)) / (as2 * ns * √Ts * exp ((-Es2) / (ks * Ts)) + rs))) _ Ts :=
    (((((hasDerivAt_id' _).sqrt (by positivity)).const_mul (as1 * ns)).fun_mul ((hasDerivAt_const _ (-Es1)).fun_div ((hasDerivAt_id' _).const_mul ks) (by positivity)).exp).fun_div (((((hasDerivAt_id' _).sqrt (by positivity)).const_mul (as2 * ns)).fun_mul ((hasDerivAt_const _ (-Es2)).fun_div ((hasDerivAt_id' _).const_mul ks) (by positivity)).exp).add_const rs) (by positivity)).log (by positivity)
  rw [hder.deriv]
  field_simp
  rw [Real.sq_sqrt (by positivity)]
  ring

/-- At fixed F density, the logarithm of the product β·(Es1 + ks·Ts/2) has the temperature derivative 1/(Ts + 2·Es1/ks) − 1/(2·Ts) − Es2/(ks·Ts²), where β depends on Ts through the oxide's F-etch rate. -/
theorem deriv_log_added_loss_term_wrt_temperature (ks Ts ns as2 Es1 Es2 rs : ℝ) (hks : 0 < ks) (hTs : 0 < Ts) (hns : 0 < ns)
    (has2 : 0 < as2) (hEs1 : 0 < Es1) (hEs2 : 0 < Es2) (hrs : 0 < rs) :
    deriv (fun Ts ↦ log (rs / (as2 * ns * √Ts * exp ((-Es2) / (ks * Ts))) * (Es1 + ks * Ts / 2))) Ts = 1 / (Ts + 2 * Es1 / ks) - 1 / (2 * Ts) - Es2 / (ks * Ts ^ 2) := by
  have hder : HasDerivAt (fun Ts ↦ log (rs / (as2 * ns * √Ts * exp ((-Es2) / (ks * Ts))) * (Es1 + ks * Ts / 2))) _ Ts :=
    (((hasDerivAt_const _ rs).fun_div ((((hasDerivAt_id' _).sqrt (by positivity)).const_mul (as2 * ns)).fun_mul ((hasDerivAt_const _ (-Es2)).fun_div ((hasDerivAt_id' _).const_mul ks) (by positivity)).exp) (by positivity)).fun_mul ((((hasDerivAt_id' _).const_mul ks).div_const 2).const_add Es1)).log (by positivity)
  rw [hder.deriv]
  field_simp
  rw [Real.sq_sqrt (by positivity)]
  ring

end NitrideToOxideSelectivityOfA
